import Mathlib

/-!
# Light absorption and electron escape in a metal photocathode

Light of angular frequency om falls at normal incidence on a thick metal film with refractive index n1 + i·k1. A is the field amplitude just inside the metal, cs the speed of light in vacuum and e0 the vacuum permittivity. The absorbed power per volume at the surface is taken as ½·om·e0·(2·n1·k1)·A², and the entering flux as ½·cs·e0·n1·A².

Each absorbed photon excites one electron, and the excitation depths follow the exponential decay of the light intensity. u is the cosine of the angle between the electron's path and the outward normal, and a is the intensity absorption coefficient times the electron's mean free path. The depth-averaged probability of reaching the surface without a collision is then a·u/(1 + a·u). The field amplitude decays with half the intensity coefficient, which would put a/2 in place of a.
-/

open Real

namespace LightAbsorptionAndElectronEscapeIn

/-- The absorbed power per volume at the surface, divided by the flux entering the metal, equals 2·om·k1/cs. -/
theorem absorbed_power_density_div_entering_flux (om cs e0 n1 k1 A : ℝ) (hom : 0 < om) (hcs : 0 < cs) (he0 : 0 < e0) (hn1 : 0 < n1)
    (hk1 : 0 < k1) (hA : 0 < A) :
    om * e0 * 2 * n1 * k1 * A ^ 2 / 2 / (cs * e0 * n1 * A ^ 2 / 2) = 2 * om * k1 / cs := by
  field_simp

/-- For a given direction u > 0, the collision-free probability computed with the field's decay coefficient is (1 + a·u)/(2 + a·u) times the one computed with the intensity coefficient. -/
theorem collision_free_probability_ratio_field_to_intensity_decay (a u : ℝ) (ha : 0 < a) (hu : 0 < u) :
    a * u / 2 / (1 + a * u / 2) / (a * u / (1 + a * u)) = (1 + a * u) / (2 + a * u) := by
  field_simp

end LightAbsorptionAndElectronEscapeIn
